import Mathlib

/-!
# Isothermal bulk modulus of a compressed solid

A solid is compressed hydrostatically at constant temperature. Its adiabatic and isothermal bulk moduli differ by a thermal term, and its pressure along the isotherm is represented by the third-order Birch–Murnaghan form.

For the thermal term, ks is the isothermal bulk modulus, gs the Grüneisen parameter, rs the density, cs the heat capacity at constant volume per mass and ts the absolute temperature. The volume expansivity is gs·rs·cs/ks.

For the compression curve, z is the Eulerian strain, positive in compression, with 1 + 2z = (ρ/ρ₀)^(2/3), where ρ is the density and ρ₀ its zero-pressure value. k0 is the isothermal bulk modulus at zero pressure, kp its derivative with respect to pressure there, and Ksym the closed expression for the isothermal bulk modulus at strain z.
-/

open Real

namespace IsothermalBulkModulusOfACompressed

/-- With the volume expansivity written through the Grüneisen parameter, the adiabatic bulk modulus ks·(1 + expansivity·gs·ts) equals the isothermal modulus plus gs²·rs·cs·ts. -/
theorem adiabatic_modulus_without_expansivity (gs rs cs ts ks : ℝ) (hgs : 0 < gs) (hrs : 0 < rs) (hcs : 0 < cs) (hts : 0 < ts)
    (hks : 0 < ks) :
    ks * (1 + gs * rs * cs / ks * gs * ts) = ks + gs ^ 2 * rs * cs * ts := by
  field_simp

/-- For the third-order Birch–Murnaghan pressure, the derivative with respect to the strain z, multiplied by (1 + 2z)/3, equals the closed expression Ksym for the isothermal bulk modulus. -/
theorem birch_murnaghan_modulus_from_pressure_derivative (z k0 kp Ksym : ℝ) (hz : 0 < z) (hk0 : 0 < k0) (hkp : 0 < kp)
    (eKsym : Ksym = (√(1 + 2 * z)) ^ 5 * (k0 * (1 + 7 * z) + k0 * (kp - 4) * (3 * z + 27 / 2 * z ^ 2))) :
    (1 + 2 * z) / 3 * deriv (fun z ↦ 3 * k0 * z * (√(1 + 2 * z)) ^ 5 * (1 + 3 / 2 * (kp - 4) * z)) z = Ksym := by
  subst eKsym
  have hder : HasDerivAt (fun z ↦ 3 * k0 * z * (√(1 + 2 * z)) ^ 5 * (1 + 3 / 2 * (kp - 4) * z)) _ z :=
    (((hasDerivAt_id' _).const_mul (3 * k0)).fun_mul (((((hasDerivAt_id' _).const_mul 2).const_add 1).sqrt (by positivity)).fun_pow 5)).fun_mul (((hasDerivAt_id' _).const_mul (3 / 2 * (kp - 4))).const_add 1)
  rw [hder.deriv]
  grind

end IsothermalBulkModulusOfACompressed
